import Mathlib

/-!
# Debye–Hückel energy and pressure from density waves

Classical electrons in equilibrium at temperature T move in a smooth neutralizing background that is compressed together with them. Each density wave is taken as an independent Gaussian coordinate, and the waves are summed in the limit of large volume. Energies, free energies and pressures are divided by k_BT, where k_B is the Boltzmann constant.

K is the inverse Debye length and q the wavenumber of a density wave. V is the volume, and c = Ne²/(ε₀k_BT), with N the number of electrons, e the elementary charge and ε₀ the vacuum permittivity. At fixed N and T, c is constant, and the inverse Debye length as a function of volume is √(c/V).
-/

open Real

namespace DebyeHCkelEnergyAndPressure

/-- The density of waves per unit volume and wavenumber, q²/(2π²), times the mean correlation energy of one wave, −s²/(2(1 + s)) with s = K²/q², equals −K⁴/(4π²(q² + K²)). -/
theorem correlation_energy_density_per_wavenumber (K q : ℝ) (hK : 0 < K) (hq : 0 < q) :
    q ^ 2 / (2 * π ^ 2) * ((-1) / 2) * (K ^ 2 / q ^ 2) ^ 2 / (1 + K ^ 2 / q ^ 2) = (-K ^ 4) / (4 * π ^ 2 * (q ^ 2 + K ^ 2)) := by
  field_simp
  ring

/-- The correlation free energy −Vκ³/(12π), with κ = √(c/V), has the negative volume derivative −κ³/(24π) at constant c. This is the correlation part of the pressure. -/
theorem correlation_pressure_from_free_energy (V c : ℝ) (hV : 0 < V) (hc : 0 < c) :
    -deriv (fun V ↦ (-V) * (√(c / V)) ^ 3 / (12 * π)) V = (-(√(c / V)) ^ 3) / (24 * π) := by
  have hder : HasDerivAt (fun V ↦ (-V) * (√(c / V)) ^ 3 / (12 * π)) _ V :=
    ((hasDerivAt_id' _).fun_neg.fun_mul ((((hasDerivAt_const _ c).fun_div (hasDerivAt_id' _) (by positivity)).sqrt (by positivity)).fun_pow 3)).div_const (12 * π)
  rw [hder.deriv]
  grind

end DebyeHCkelEnergyAndPressure
